import Mathlib

/-!
# Grand potential of liquid in a film-lined cylindrical pore

A long, straight, rigid cylindrical pore, open at both ends, exchanges molecules with a vapour at fixed temperature and chemical potential. Its wall carries a bound liquid-like film, which leaves a core of radius r0. Further liquid can cover this film as an even layer of thickness u, so that the free surface has radius s = r0 − u; the core is full at s = 0.

g0 is the liquid–vapour surface tension, taken as independent of curvature, and w is the grand-potential cost of liquid per unit volume, surfaces left aside. Relative to the pore with its bound film alone, the grand potential per unit length is taken to be 2π·g0·(s − r0) + π·(r0² − s²)·w. The first term is the change in surface energy, the second the cost of the added liquid.
-/

open Real

namespace GrandPotentialOfLiquidInA

/-- When the cost of liquid per unit volume is 2·g0/r0, the pore with a full core has the same grand potential per unit length as the pore with its bound film alone. -/
theorem full_and_film_lined_pore_have_equal_grand_potential (g0 r0 : ℝ) (hg0 : 0 < g0) (hr0 : 0 < r0) :
    2 * π * g0 * (0 - r0) + π * (r0 ^ 2 - 0 ^ 2) * (2 * g0 / r0) = 0 := by
  field_simp
  ring

/-- An even extra layer of thickness u changes the grand potential per unit length by π·w·u·(2(r0 − g0/w) − u). -/
theorem grand_potential_of_even_extra_layer (g0 w r0 u : ℝ) (hg0 : 0 < g0) (hw : 0 < w) (hr0 : 0 < r0) (hu : 0 < u) :
    2 * π * g0 * (r0 - u - r0) + π * w * (r0 ^ 2 - (r0 - u) ^ 2) = π * w * u * (2 * (r0 - g0 / w) - u) := by
  field_simp
  ring

end GrandPotentialOfLiquidInA
